import Mathlib

/-!
# Developer depletion under a periodic consumption flux

A resist with a flat surface at z = 0 consumes one solute from a stagnant developer layer 0 ≤ z ≤ d. The solute diffuses with constant coefficient D and does not react within the layer. The depletion u is the fixed concentration at the top, z = d, minus the local concentration. In the steady state, u obeys Laplace's equation, vanishes at the top, and −D ∂u/∂z at z = 0 equals the consumption flux, counted positive towards the resist.

For the periodic part J1·cos(qx) of this flux, with amplitude J1, wavenumber q and position x along the surface, the depletion is

u(x, z) = J1·sinh(q(d − z))·cos(qx) / (D·q·cosh(qd)).

The theorems evaluate this profile and its z-derivative at the boundaries. They assume that x, q, d, D and J1 are positive.
-/

open Real

namespace DeveloperDepletionUnderAPeriodicConsumption

/-- The depletion profile is zero at the top of the developer layer, z = d. -/
theorem depletion_vanishes_at_top (x q d D J1 : ℝ) (hx : 0 < x) (hq : 0 < q) (hd : 0 < d) (hD : 0 < D) (hJ1 : 0 < J1) :
    J1 * sinh (q * (d - d)) * cos (q * x) / (D * q * cosh (q * d)) = 0 := by
  norm_num

/-- For the depletion profile, the diffusive flux towards the resist, −D ∂u/∂z at z = 0, equals the consumption flux J1·cos(qx). -/
theorem surface_diffusive_flux_eq_consumption_flux (x q d D J1 : ℝ) (hx : 0 < x) (hq : 0 < q) (hd : 0 < d) (hD : 0 < D) (hJ1 : 0 < J1) :
    (-D) * deriv (fun z ↦ J1 * sinh (q * (d - z)) * cos (q * x) / (D * q * cosh (q * d))) 0 = J1 * cos (q * x) := by
  have hder : HasDerivAt (fun z ↦ J1 * sinh (q * (d - z)) * cos (q * x) / (D * q * cosh (q * d))) _ 0 :=
    (((((hasDerivAt_id' _).const_sub d).const_mul q).sinh.const_mul J1).mul_const (cos (q * x))).div_const (D * q * cosh (q * d))
  rw [hder.deriv]
  field_simp
  ring

/-- At the resist surface, z = 0, the depletion profile equals the consumption flux J1·cos(qx) times the transfer function tanh(qd)/(Dq). -/
theorem surface_depletion_eq_transfer_function_mul_flux (x q d D J1 : ℝ) (hx : 0 < x) (hq : 0 < q) (hd : 0 < d) (hD : 0 < D) (hJ1 : 0 < J1) :
    J1 * sinh (q * (d - 0)) * cos (q * x) / (D * q * cosh (q * d)) = J1 * tanh (q * d) / (D * q) * cos (q * x) := by
  simp only [Real.sinh_eq, Real.cosh_eq, Real.tanh_eq_sinh_div_cosh]
  field_simp
  ring

end DeveloperDepletionUnderAPeriodicConsumption
